import Mathlib

/-!
# Interface tilt in a layered X-ray lens

A plane X-ray wave of wavelength ls travels along the z axis and enters, at z = 0, a stack of alternating layers that is to focus it to a line at z = fs, the focal length. Interfaces are numbered outwards from the axis by nn, treated here as a positive real number; ls and fs are also positive.

The premise is that a ray reflected at interface nn travels a path fs + nn·ls/2 from the entrance plane to the focus. The interface is then a parabola, whose distance from the axis at depth z is r(z) = √(nn·ls·(fs − z) + nn²·ls²/4). In the paraxial approximation the last term is dropped, leaving r(z) = √(nn·ls·(fs − z)). The theorems take these shapes as given. In them, deriv at 0 is the slope dr/dz at the entrance plane.
-/

open Real

namespace InterfaceTiltInALayeredX

/-- At the entrance plane, the paraxial interface has the slope dr/dz = −r(0)/(2·fs), where r(0) = √(nn·ls·fs) is its distance from the axis there. -/
theorem paraxial_interface_slope_at_entrance (ls nn fs : ℝ) (hls : 0 < ls) (hnn : 0 < nn) (hfs : 0 < fs) :
    deriv (fun z ↦ √(nn * ls * (fs - z))) 0 = (-√(nn * ls * fs)) / (2 * fs) := by
  have hder : HasDerivAt (fun z ↦ √(nn * ls * (fs - z))) _ 0 :=
    (((hasDerivAt_id' _).const_sub fs).const_mul (nn * ls)).sqrt (by positivity)
  rw [hder.deriv]
  grind

/-- The tangent to the parabolic interface at the entrance plane, whose slope r′(0) is assumed nonzero, meets the axis at z = −r(0)/r′(0) = 2·fs + nn·ls/2. -/
theorem parabolic_interface_entrance_tangent_axis_intercept (ls nn fs : ℝ) (hls : 0 < ls) (hnn : 0 < nn) (hfs : 0 < fs)
    (hne : deriv (fun z ↦ √(nn * ls * (fs - z) + nn ^ 2 * ls ^ 2 / 4)) 0 ≠ 0) :
    (-√(nn * ls * (fs - 0) + nn ^ 2 * ls ^ 2 / 4)) / deriv (fun z ↦ √(nn * ls * (fs - z) + nn ^ 2 * ls ^ 2 / 4)) 0 = 2 * fs + nn * ls / 2 := by
  have hder : HasDerivAt (fun z ↦ √(nn * ls * (fs - z) + nn ^ 2 * ls ^ 2 / 4)) _ 0 :=
    ((((hasDerivAt_id' _).const_sub fs).const_mul (nn * ls)).add_const (nn ^ 2 * ls ^ 2 / 4)).sqrt (by positivity)
  rw [hder.deriv]
  field_simp
  rw [Real.sq_sqrt (by positivity)]
  ring

end InterfaceTiltInALayeredX
